import Mathlib

/-!
# Centroid of an optical transition coupled quadratically to one phonon

A transition g → e couples to one harmonic lattice coordinate u with mass M, angular frequency w and spring constant K = M·w². The Hamiltonians are H_g = p²/(2M)+Ku²/2 and H_e = H_g+E_B−kap·u², with coupling constant 0 < kap < K/2 and E_B the transition energy at u = 0. With hb the reduced Planck constant and kb Boltzmann's constant, the coupling energy is a_B = kap·hb/(2M·w) and the phonon temperature is Q = hb·w/kb.

The excited oscillator has frequency r·w, where r² = 1−2kap/K. Its lowering operator is b′ = αb+βb†, where b is that of H_g, α = (1+r)/(2√r) and β = (r−1)/(2√r). The absorption line from phonon number n (a positive real in the theorems) to excited level m lies at E_B+hb·w·[r(m+1/2)−(n+1/2)]. At high temperature T, the thermal centroid of the lines approaches E_B−2a_B·T/Q.
-/

open Real

namespace CentroidOfAnOpticalTransitionCoupled

/-- The relative softening of the spring in the excited state, 2·kap/K, equals 4a_B/(hb·w). -/
theorem spring_softening_in_terms_of_coupling_energy (kap M w hb : ℝ) (hkap : 0 < kap) (hM : 0 < M) (hw : 0 < w) (hhb : 0 < hb) :
    2 * kap / (M * w ^ 2) = 4 * (kap * hb / (2 * M * w)) / (hb * w) := by
  field_simp
  ring

/-- For r > 0 and n > 0, the expression α²n + β²(n + 1) + 1/2 for the mean of m + 1/2 reached from level n equals (n + 1/2)(1 + r²)/(2r). -/
theorem mean_excited_level_closed_form (r n : ℝ) (hr : 0 < r) (hn : 0 < n) :
    ((1 + r) / (2 * √r)) ^ 2 * n + ((r - 1) / (2 * √r)) ^ 2 * (n + 1) + 1 / 2 = (n + 1 / 2) * (1 + r ^ 2) / (2 * r) := by
  field_simp
  rw [Real.sq_sqrt (by positivity)]
  ring

/-- For r > 0, the frequency ratio r times the two coefficients α and β of the excited lowering operator equals −(1 − r²)/4. -/
theorem frequency_ratio_times_ladder_coefficients (r : ℝ) (hr : 0 < r) :
    r * ((1 + r) / (2 * √r)) * ((r - 1) / (2 * √r)) = (-(1 - r ^ 2)) / 4 := by
  field_simp
  rw [Real.sq_sqrt (by positivity)]
  ring

/-- For r > 0 and n > 0, inserting the mean value (n + 1/2)(1 + r²)/(2r) for m + 1/2 in r(m + 1/2) − (n + 1/2), the line's offset from E_B in units of hb·w, gives −(n + 1/2)(1 − r²)/2. -/
theorem mean_line_shift_from_initial_level (r n : ℝ) (hr : 0 < r) (hn : 0 < n) :
    r * (n + 1 / 2) * (1 + r ^ 2) / (2 * r) - (n + 1 / 2) = (-(n + 1 / 2)) * (1 - r ^ 2) / 2 := by
  field_simp
  ring

/-- The magnitude 2a_B/Q of the slope of the high-temperature asymptote equals kap·kb/K, in which hb has cancelled. -/
theorem asymptote_slope_in_classical_parameters (kap M w hb kb : ℝ) (hkap : 0 < kap) (hM : 0 < M) (hw : 0 < w) (hhb : 0 < hb)
    (hkb : 0 < kb) :
    2 * (kap * hb / (2 * M * w)) / (hb * w / kb) = kap * kb / (M * w ^ 2) := by
  field_simp

end CentroidOfAnOpticalTransitionCoupled
